import Mathlib

/-!
# Photon waiting times in the resonance fluorescence of a two-level atom

A closed two-level atom is driven resonantly at Rabi frequency W, in the rotating-wave approximation. Its excited population decays at rate g into a memoryless vacuum, with no other damping. Each emission leaves the atom in its ground state, so the intervals between photons are independent and identically distributed.

With z > 0 the Laplace variable, wL is the transform of the waiting-time density for the next photon, and mL is the transform of the emission rate conditional on an emission at time zero. The mean waiting time is tauS, and its variance is tauS² − 6/W². Both SS and u denote the saturation parameter 2W²/g². When each photon is registered independently with probability q, wE is the transform of the density of intervals between registered photons. The expressions for these quantities are taken as given, and the theorems are algebraic identities between them.
-/

open Real

namespace PhotonWaitingTimesInTheResonance

/-- The reciprocal of the waiting-time transform wL = gW²/((2z + g)(z² + gz + W²)) is the cubic 1 + tauS·z + 3z²/W² + 2z³/(gW²), where tauS = (g² + 2W²)/(gW²). -/
theorem reciprocal_waiting_time_transform_is_cubic (g W z tauS wL : ℝ) (hg : 0 < g) (hW : 0 < W) (hz : 0 < z)
    (etauS : tauS = (g ^ 2 + 2 * W ^ 2) / (g * W ^ 2))
    (ewL : wL = g * W ^ 2 / ((2 * z + g) * (z ^ 2 + g * z + W ^ 2))) :
    1 / wL = 1 + tauS * z + 3 * z ^ 2 / W ^ 2 + 2 * z ^ 3 / (g * W ^ 2) := by
  subst ewL etauS
  field_simp
  ring

/-- The relative variance of the waiting time, (tauS² − 6/W²)/tauS², equals 1 − 3·SS/(1 + SS)², where SS is the saturation parameter. -/
theorem relative_variance_in_terms_of_saturation (g W SS tauS : ℝ) (hg : 0 < g) (hW : 0 < W) (eSS : SS = 2 * W ^ 2 / g ^ 2)
    (etauS : tauS = (g ^ 2 + 2 * W ^ 2) / (g * W ^ 2)) :
    (tauS ^ 2 - 6 / W ^ 2) / tauS ^ 2 = 1 - 3 * SS / (1 + SS) ^ 2 := by
  subst etauS eSS
  field_simp
  ring

/-- For every positive saturation parameter u, the relative variance 1 − 3u/(1 + u)² equals 1/4 plus 3/4 times the square of (u − 1)/(u + 1). -/
theorem relative_variance_eq_quarter_plus_square (u : ℝ) (hu : 0 < u) :
    1 - 3 * u / (1 + u) ^ 2 = 1 / 4 + 3 / 4 * ((u - 1) / (u + 1)) ^ 2 := by
  field_simp
  ring

/-- The expression gW²/(2z((z + g)(z + g/2) + W²)), which is g times the transformed excited population given by the master equation for an atom starting in the ground state, equals the transform mL of the conditional emission rate. -/
theorem master_equation_expression_eq_emission_rate_transform (g W z mL : ℝ) (hg : 0 < g) (hW : 0 < W) (hz : 0 < z)
    (emL : mL = g * W ^ 2 / (z * (2 * z ^ 2 + 3 * g * z + g ^ 2 + 2 * W ^ 2))) :
    g * W ^ 2 / (2 * z * ((z + g) * (z + g / 2) + W ^ 2)) = mL := by
  subst emL
  ring

/-- At detection efficiency q, the transform wE = q·wL/(1 − (1 − q)·wL) for the intervals between registered photons satisfies 1/wE − 1 = (1/wL − 1)/q, provided wE and its denominator are nonzero. -/
theorem reciprocal_transform_minus_one_scales_inversely_with_efficiency (g W z q wL wE : ℝ) (hg : 0 < g) (hW : 0 < W) (hz : 0 < z) (hq : 0 < q)
    (hne : 1 - (1 - q) * wL ≠ 0) (hne1 : wE ≠ 0)
    (ewL : wL = g * W ^ 2 / ((2 * z + g) * (z ^ 2 + g * z + W ^ 2)))
    (ewE : wE = q * wL / (1 - (1 - q) * wL)) :
    1 / wE - 1 = (1 / wL - 1) / q := by
  subst ewE ewL
  field_simp
  ring

end PhotonWaitingTimesInTheResonance
